import Mathlib

/-!
# Band Cohesive Energy of a Rectangular d Band

In a model of a transition metal, independent electrons fill a d band from the bottom up at zero temperature. The band holds ten states per atom, spin included. Its density of states is constant over the width W and zero outside, and its centre is the energy of the d level in a separated atom. N is the number of d electrons per atom.

The band part of the cohesive energy, which is the band energy of separated atoms minus that of the crystal, is then W·N·(10 − N)/20 per atom. The Fermi energy, measured from the atomic d level, is W·(N/10 − 1/2). Derivatives are taken with respect to N at fixed W, and log is the natural logarithm.
-/

open Real

namespace BandCohesiveEnergyOfARectangular

/-- The derivative of the band cohesive energy with respect to the number of d electrons, at fixed bandwidth, is minus the Fermi energy measured from the atomic d level. -/
theorem deriv_cohesive_energy_eq_neg_fermi_energy (W N : ℝ) (hW : 0 < W) (hN : 0 < N) :
    deriv (fun N ↦ W * N * (10 - N) / 20) N = (-W) * (N / 10 - 1 / 2) := by
  have hder : HasDerivAt (fun N ↦ W * N * (10 - N) / 20) _ N :=
    (((hasDerivAt_id' _).const_mul W).fun_mul ((hasDerivAt_id' _).const_sub 10)).div_const 20
  rw [hder.deriv]
  ring

/-- With five d electrons per atom, the band cohesive energy is 5/4 of the bandwidth. -/
theorem cohesive_energy_at_half_filling (W : ℝ) (hW : 0 < W) :
    W * 5 * (10 - 5) / 20 = 5 * W / 4 := by
  ring

/-- The ratio of the band cohesive energy to its half-filling value at the same width, N(10 − N)/25, equals one minus (N − 5)²/25. -/
theorem relative_cohesive_energy_eq_one_sub_sq (N : ℝ) (hN : 0 < N) :
    N * (10 - N) / 25 = 1 - (N - 5) ^ 2 / 25 := by
  ring

/-- At fixed bandwidth, the logarithmic derivative of the band cohesive energy with respect to the number of d electrons is 1/N − 1/(10 − N). -/
theorem log_deriv_cohesive_energy_at_fixed_width (W N : ℝ) (hW : 0 < W) (hN : 0 < N) (hne : 10 - N ≠ 0) :
    deriv (fun N ↦ log (W * N * (10 - N) / 20)) N = 1 / N - 1 / (10 - N) := by
  have hder : HasDerivAt (fun N ↦ log (W * N * (10 - N) / 20)) _ N :=
    ((((hasDerivAt_id' _).const_mul W).fun_mul ((hasDerivAt_id' _).const_sub 10)).div_const 20).log (by positivity)
  rw [hder.deriv]
  field_simp
  ring

end BandCohesiveEnergyOfARectangular
